import Mathlib

/-!
# Growth of a periodically cracking fluoride layer

An AlF₃ layer grows on aluminium by quasi-steady Fickian diffusion of fluorine, with constant coefficient Ds. The intact layer has thickness xs, and zs is the depth below its gas side. The number densities of mobile fluorine atoms are fixed: cg on the gas side, cm on the metal side. After exposure time ts from bare metal, an uncracked layer has thickness √(2·ks·ts), where ks = Ω·Ds·(cg − cm)/3 and Ω is the volume per formula unit.

At the critical thickness xcs the layer cracks, loses all protection and regrows identically, so each cycle lasts t_c = xcs²/(2·ks). After Ns completed cycles and a fraction ss of the current one, the exposure time is t = (Ns + ss)·t_c. The cumulative thickness, including cracked material, is X = xcs·(Ns + √ss), with mean growth rate v = 2·ks/xcs. A never-cracking layer would have thickness x₀ = xcs·√(Ns + ss). The theorems take all variables positive.
-/

open Real

namespace GrowthOfAPeriodicallyCrackingFluoride

/-- For the linear concentration profile cg − (cg − cm)·zs/xs, the fluorine flux towards the metal, −Ds times the derivative of the concentration with respect to the depth zs, equals Ds·(cg − cm)/xs. -/
theorem fick_flux_of_linear_profile (xs Ds cg cm zs : ℝ) (hxs : 0 < xs) (hDs : 0 < Ds) (hcg : 0 < cg) (hcm : 0 < cm)
    (hzs : 0 < zs) :
    (-Ds) * deriv (fun zs ↦ cg - (cg - cm) * zs / xs) zs = Ds * (cg - cm) / xs := by
  have hder : HasDerivAt (fun zs ↦ cg - (cg - cm) * zs / xs) _ zs :=
    (((hasDerivAt_id' _).const_mul (cg - cm)).div_const xs).const_sub cg
  rw [hder.deriv]
  ring

/-- The derivative of the thickness √(2·ks·ts) with respect to the exposure time ts equals ks divided by that thickness. -/
theorem parabolic_growth_rate_eq_rate_constant_div_thickness (ks ts : ℝ) (hks : 0 < ks) (hts : 0 < ts) :
    deriv (fun ts ↦ √(2 * ks * ts)) ts = ks / √(2 * ks * ts) := by
  have hder : HasDerivAt (fun ts ↦ √(2 * ks * ts)) _ ts :=
    ((hasDerivAt_id' _).const_mul (2 * ks)).sqrt (by positivity)
  rw [hder.deriv]
  ring

/-- The cumulative thickness X minus the linear growth v·t equals xcs·(1/4 − (√ss − 1/2)²), which does not depend on the number Ns of completed cycles. -/
theorem deviation_from_linear_growth_as_completed_square (ks xcs Ns ss : ℝ) (hks : 0 < ks) (hxcs : 0 < xcs) (hNs : 0 < Ns) (hss : 0 < ss) :
    xcs * (Ns + √ss) - 2 * ks / xcs * (Ns + ss) * xcs ^ 2 / (2 * ks) = xcs * (1 / 4 - (√ss - 1 / 2) ^ 2) := by
  grind

/-- The squared cumulative thickness of the cracking layer minus the squared thickness of a never-cracking layer, in units of xcs², is (X² − x₀²)/xcs² = Ns·(Ns − 1) + 2·Ns·√ss. -/
theorem squared_thickness_difference_cracking_vs_intact (Ns ss : ℝ) (hNs : 0 < Ns) (hss : 0 < ss) :
    (Ns + √ss) ^ 2 - (Ns + ss) = Ns * (Ns - 1) + 2 * Ns * √ss := by
  grind

end GrowthOfAPeriodicallyCrackingFluoride
